import Mathlib

/-!
# Recapture of secondary electrons at a magnetron target

Ions striking a magnetron target release electrons, which the magnetic field turns back towards the target in loops. In each loop an electron has the probability s of a freeing collision, after which it does not come back. An electron that does return is reflected into another loop with probability r and is otherwise absorbed. Both probabilities are taken to be the same in every loop.

Then r * (1 - s) is the probability that one loop is followed by another. Summing over the loops gives, per emitted electron, 1 / (1 - r * (1 - s)) departures from the target on average, the first emission included, and (1 - s) / (1 - r * (1 - s)) returns to it. The freed fraction, the probability that an emitted electron is finally lost to the plasma, is s / (1 - r * (1 - s)).
-/

open Real

namespace RecaptureOfSecondaryElectronsAtA

/-- The mean number of departures from the target per emitted electron, minus the mean number of returns to it, equals the freed fraction. -/
theorem departures_sub_returns_eq_freed_fraction (s r : ℝ) (hs : 0 < s) (hr : 0 < r) (hne : 1 - r * (1 - s) ≠ 0) :
    1 / (1 - r * (1 - s)) - (1 - s) / (1 - r * (1 - s)) = s / (1 - r * (1 - s)) := by
  ring

/-- The reciprocal of the freed fraction is a linear function of 1/s, with intercept r and slope 1 - r. -/
theorem reciprocal_freed_fraction_linear_in_inverse_collision_probability (s r : ℝ) (hs : 0 < s) (hr : 0 < r) :
    (1 - r * (1 - s)) / s = r + (1 - r) / s := by
  field_simp
  ring

end RecaptureOfSecondaryElectronsAtA
